import Mathlib

/-!
# Thinning of a spinning liquid film under a surface tension gradient

A Newtonian film of thickness H (initially H0), density rh and viscosity m covers a wafer of radius Rr spinning at angular velocity om; r is the radial coordinate and z the height. The flow is axisymmetric lubrication flow without slip, driven only by centrifugal force and the outward surface stress ta, the radial derivative of surface tension. The flux per unit circumference is q = A·r·H³/2 + ta·H²/(2m), with A = 2·rh·om²/(3m). Volume conservation gives ∂H/∂t = −(1/r)·∂(r·q)/∂r.

Surface tension is assumed to exceed its axis value by dg·r²/Rr². In stress profiles S·r + Cc/r, S and Cc are constants; this surface tension gives the stress S·r with S = 2·dg/Rr². Further, B = S/m and y = 1/H. Wrongly combining a constant stress dg/Rr with a film that stays uniform gives B/2 instead of B. The theorems take all variables positive.
-/

open Real

namespace ThinningOfASpinningLiquidFilm

/-- For the radial velocity u(z) = (rh·om²·r/m)·(H·z − z²/2) + ta·z/m, the shear stress m·du/dz at the free surface z = H equals ta. -/
theorem velocity_profile_meets_surface_stress_condition (r H rh om m ta : ℝ) (hr : 0 < r) (hH : 0 < H) (hrh : 0 < rh) (hom : 0 < om) (hm : 0 < m)
    (hta : 0 < ta) :
    m * deriv (fun z ↦ rh * om ^ 2 * r / m * (H * z - z ^ 2 / 2) + ta * z / m) H = ta := by
  have hder : HasDerivAt (fun z ↦ rh * om ^ 2 * r / m * (H * z - z ^ 2 / 2) + ta * z / m) _ H :=
    ((((hasDerivAt_id' _).const_mul H).fun_sub (((hasDerivAt_id' _).fun_pow 2).div_const 2)).const_mul (rh * om ^ 2 * r / m)).fun_add (((hasDerivAt_id' _).const_mul ta).div_const m)
  rw [hder.deriv]
  field_simp
  ring

/-- With thickness H and stress ta at the rim, the rate of volume change −2π·Rr·q due to outflow there, divided by the wafer area, equals −A·H³ − ta·H²/(m·Rr). -/
theorem rim_outflow_per_wafer_area (H m ta A Rr : ℝ) (hH : 0 < H) (hm : 0 < m) (hta : 0 < ta) (hA : 0 < A) (hRr : 0 < Rr) :
    (-2) * π * Rr * (A * Rr * H ^ 3 / 2 + ta * H ^ 2 / (2 * m)) / (π * Rr ^ 2) = (-A) * H ^ 3 - ta / (m * Rr) * H ^ 2 := by
  field_simp
  ring

/-- For a momentarily uniform film under a constant stress ta, the local rate of thickness change −(1/r)·∂(r·q)/∂r equals −A·H³ − ta·H²/(2m·r), which depends on r. -/
theorem constant_stress_gives_radius_dependent_thinning (r H m ta A : ℝ) (hr : 0 < r) (hH : 0 < H) (hm : 0 < m) (hta : 0 < ta) (hA : 0 < A) :
    (-deriv (fun r ↦ r * (A * r * H ^ 3 / 2 + ta * H ^ 2 / (2 * m))) r) / r = (-A) * H ^ 3 - ta * H ^ 2 / (2 * m * r) := by
  have hder : HasDerivAt (fun r ↦ r * (A * r * H ^ 3 / 2 + ta * H ^ 2 / (2 * m))) _ r :=
    (hasDerivAt_id' _).fun_mul (((((hasDerivAt_id' _).const_mul A).mul_const (H ^ 3)).div_const 2).add_const (ta * H ^ 2 / (2 * m)))
  rw [hder.deriv]
  field_simp
  ring

/-- For the stress profile S·r + Cc/r, the radial divergence (1/r)·d(r·(S·r + Cc/r))/dr equals the constant 2S. -/
theorem linear_plus_inverse_stress_has_constant_divergence (r S Cc : ℝ) (hr : 0 < r) (hS : 0 < S) (hCc : 0 < Cc) :
    deriv (fun r ↦ r * (S * r + Cc / r)) r / r = 2 * S := by
  have hder : HasDerivAt (fun r ↦ r * (S * r + Cc / r)) _ r :=
    (hasDerivAt_id' _).fun_mul (((hasDerivAt_id' _).const_mul S).fun_add ((hasDerivAt_const _ Cc).fun_div (hasDerivAt_id' _) (by positivity)))
  rw [hder.deriv]
  field_simp
  ring

/-- The radial derivative of the surface tension rise dg·r²/Rr² is (2·dg/Rr²)·r, a stress proportional to r. -/
theorem parabolic_surface_tension_gives_linear_stress (r Rr dg : ℝ) (hr : 0 < r) (hRr : 0 < Rr) (hdg : 0 < dg) :
    deriv (fun r ↦ dg * r ^ 2 / Rr ^ 2) r = 2 * dg / Rr ^ 2 * r := by
  have hder : HasDerivAt (fun r ↦ dg * r ^ 2 / Rr ^ 2) _ r :=
    (((hasDerivAt_id' _).fun_pow 2).const_mul dg).div_const (Rr ^ 2)
  rw [hder.deriv]
  ring

/-- For a uniform film under the stress S·r, the local rate of thickness change −(1/r)·∂(r·q)/∂r equals −A·H³ − (S/m)·H², which is independent of r. -/
theorem linear_stress_gives_radius_independent_thinning (r H m A S : ℝ) (hr : 0 < r) (hH : 0 < H) (hm : 0 < m) (hA : 0 < A) (hS : 0 < S) :
    (-deriv (fun r ↦ r * (A * r * H ^ 3 / 2 + S * r * H ^ 2 / (2 * m))) r) / r = (-A) * H ^ 3 - S / m * H ^ 2 := by
  have hder : HasDerivAt (fun r ↦ r * (A * r * H ^ 3 / 2 + S * r * H ^ 2 / (2 * m))) _ r :=
    (hasDerivAt_id' _).fun_mul (((((hasDerivAt_id' _).const_mul A).mul_const (H ^ 3)).div_const 2).fun_add ((((hasDerivAt_id' _).const_mul S).mul_const (H ^ 2)).div_const (2 * m)))
  rw [hder.deriv]
  field_simp
  ring

/-- The derivative of 1/H with respect to H, multiplied by the rate dH/dt = −A·H³ − B·H² and evaluated at H = 1/y, equals (A + B·y)/y. This is the chain-rule expression for dy/dt. -/
theorem thinning_law_in_inverse_thickness (A B y : ℝ) (hA : 0 < A) (hB : 0 < B) (hy : 0 < y) :
    deriv (fun H ↦ 1 / H) (1 / y) * ((-A) * (1 / y) ^ 3 - B * (1 / y) ^ 2) = (A + B * y) / y := by
  have hder : HasDerivAt (fun H ↦ 1 / H) _ (1 / y) :=
    (hasDerivAt_const _ 1).fun_div (hasDerivAt_id' _) (by positivity)
  rw [hder.deriv]
  field_simp
  ring

/-- The expression y/(A + B·y) for dt/dy splits into 1/B − (A/B)/(A + B·y). -/
theorem time_per_inverse_thickness_partial_fractions (A B y : ℝ) (hA : 0 < A) (hB : 0 < B) (hy : 0 < y) :
    y / (A + B * y) = 1 / B - A / B / (A + B * y) := by
  field_simp
  ring

/-- The thinning time t(H) = (1/H − 1/H0)/B − (A/B²)·ln((A + B/H)/(A + B/H0)) has derivative −1/(A·H³ + B·H²) with respect to H, the reciprocal of the rate dH/dt. -/
theorem thinning_time_derivative_is_reciprocal_rate (H H0 A B : ℝ) (hH : 0 < H) (hH0 : 0 < H0) (hA : 0 < A) (hB : 0 < B) :
    deriv (fun H ↦ (1 / H - 1 / H0) / B - A / B ^ 2 * log ((A + B / H) / (A + B / H0))) H = (-1) / (A * H ^ 3 + B * H ^ 2) := by
  have hder : HasDerivAt (fun H ↦ (1 / H - 1 / H0) / B - A / B ^ 2 * log ((A + B / H) / (A + B / H0))) _ H :=
    ((((hasDerivAt_const _ 1).fun_div (hasDerivAt_id' _) (by positivity)).sub_const (1 / H0)).div_const B).fun_sub ((((((hasDerivAt_const _ B).fun_div (hasDerivAt_id' _) (by positivity)).const_add A).div_const (A + B / H0)).log (by positivity)).const_mul (A / B ^ 2))
  rw [hder.deriv]
  field_simp
  ring

/-- The expression for the thinning time t(H) is zero at the initial thickness H = H0. -/
theorem thinning_time_vanishes_at_initial_thickness (H0 A B : ℝ) (hH0 : 0 < H0) (hA : 0 < A) (hB : 0 < B) :
    (1 / H0 - 1 / H0) / B - A / B ^ 2 * log ((A + B / H0) / (A + B / H0)) = 0 := by
  norm_num

/-- The factor (A·H + B)/(A·H + B/2), by which using B/2 instead of B stretches the time step at thickness H, equals 1 + 1/(1 + 2H/(B/A)). -/
theorem time_step_stretch_from_halved_stress_coefficient (H A B : ℝ) (hH : 0 < H) (hA : 0 < A) (hB : 0 < B) :
    (A * H + B) / (A * H + B / 2) = 1 + 1 / (1 + 2 * H / (B / A)) := by
  field_simp
  ring

end ThinningOfASpinningLiquidFilm
